import Mathlib

/-!
# Recoil energy and displacement threshold in electron–atom collisions

An electron with rest energy m1 and kinetic energy w strikes a free atom at rest with rest energy M1. The collision is elastic, and relativistic energy and momentum are conserved. The largest recoil energy of the atom, reached in a head-on collision, is then 2·M1·w·(w + 2·m1)/((M1 + m1)² + 2·M1·w). The atom leaves its lattice site if its recoil energy is at least the displacement energy g. For a heavy nucleus the largest recoil energy is approximately 2·w·(w + 2·m1)/M1. Setting this equal to g gives the approximate threshold √(m1² + M1·g/2) − m1 for the electron's kinetic energy. In the case of equal masses, the electron is replaced by a projectile with rest energy M1 and kinetic energy w.
-/

open Real

namespace RecoilEnergyAndDisplacementThresholdIn

/-- The derivative of the largest recoil energy with respect to the electron's kinetic energy w is 4·M1·((M1 + m1)²·(w + m1) + M1·w²)/((M1 + m1)² + 2·M1·w)². -/
theorem deriv_max_recoil_energy_wrt_kinetic_energy (m1 M1 w : ℝ) (hm1 : 0 < m1) (hM1 : 0 < M1) (hw : 0 < w) :
    deriv (fun w ↦ 2 * M1 * w * (w + 2 * m1) / ((M1 + m1) ^ 2 + 2 * M1 * w)) w = 4 * M1 * ((M1 + m1) ^ 2 * (w + m1) + M1 * w ^ 2) / ((M1 + m1) ^ 2 + 2 * M1 * w) ^ 2 := by
  have hder : HasDerivAt (fun w ↦ 2 * M1 * w * (w + 2 * m1) / ((M1 + m1) ^ 2 + 2 * M1 * w)) _ w :=
    (((hasDerivAt_id' _).const_mul (2 * M1)).fun_mul ((hasDerivAt_id' _).add_const (2 * m1))).fun_div (((hasDerivAt_id' _).const_mul (2 * M1)).const_add ((M1 + m1) ^ 2)) (by positivity)
  rw [hder.deriv]
  ring

/-- The derivative of the heavy-nucleus threshold with respect to the displacement energy g is the atom's rest energy divided by four times the electron's total energy at that threshold, √(m1² + M1·g/2). -/
theorem deriv_heavy_nucleus_threshold_wrt_displacement_energy (m1 M1 g : ℝ) (hm1 : 0 < m1) (hM1 : 0 < M1) (hg : 0 < g) :
    deriv (fun g ↦ √(m1 ^ 2 + M1 * g / 2) - m1) g = M1 / (4 * √(m1 ^ 2 + M1 * g / 2)) := by
  have hder : HasDerivAt (fun g ↦ √(m1 ^ 2 + M1 * g / 2) - m1) _ g :=
    (((((hasDerivAt_id' _).const_mul M1).div_const 2).const_add (m1 ^ 2)).sqrt (by positivity)).sub_const m1
  rw [hder.deriv]
  ring

/-- If projectile and target have the same rest energy M1, the expression for the largest recoil energy equals the projectile's kinetic energy w. -/
theorem max_recoil_energy_eq_kinetic_energy_of_equal_masses (M1 w : ℝ) (hM1 : 0 < M1) (hw : 0 < w) :
    2 * M1 * w * (w + 2 * M1) / (4 * M1 ^ 2 + 2 * M1 * w) = w := by
  field_simp
  ring

end RecoilEnergyAndDisplacementThresholdIn
